import Mathlib

/-!
# Bound s-wave levels of the Eckart and Manning–Rosen potentials

A particle with zero angular momentum moves in the Eckart potential V(r) = A(A−a)csch²(ar) − 2B·coth(ar), with a>0, A≥a, B>0 and ħ²/2m=1. Put b=1/(2a), x=r/b, y=1/(eˣ−1), al=α=A/a and be=β=B/a². Then V+2B = (α(α−1)y²−A′y)/b² is the Manning–Rosen potential, with strength Ap=A′=β−α(α−1). Its bound levels are ε=−κ²/b² with κ>0, and the Eckart energies are E=ε−2B.

In the basis exp(−κx)(1−exp(−x))^(α+k), k=0,1,2,…, the radial equation becomes a triangular eigenvalue problem for β, with diagonal entries (α+k)(α+k+2κ). Level n has the dimensionless decay constant ksn=κₙ=(β−(n+α)²)/(2(n+α)) and is bound when (n+α)²<β. The symbols ks0 and ks1 stand for κ₀ and κ₁, and nu=ν=n+α. The theorems take the formula for κₙ as given and treat n as a real number.
-/

open Real

namespace BoundSWaveLevelsOfThe

/-- For x > 0, the variable y = 1/(eˣ−1) satisfies dy/dx = −y(1+y). -/
theorem derivative_of_y (x y : ℝ) (hx : 0 < x) (hne : exp x - 1 ≠ 0) (ey : y = 1 / (exp x - 1)) :
    deriv (fun x ↦ 1 / (exp x - 1)) x = (-y) * (1 + y) := by
  subst ey
  have hder : HasDerivAt (fun x ↦ 1 / (exp x - 1)) _ x :=
    (hasDerivAt_const _ 1).fun_div ((hasDerivAt_id' _).exp.sub_const 1) hne
  rw [hder.deriv]
  field_simp
  ring

/-- The decay constants κ₀ and κ₁ satisfy (2α+2κ₁+1)(2α+1) = 2α(κ₀+κ₁+2α+1). This is the algebraic condition for the overlap of the two lowest states to vanish when both are bound. -/
theorem overlap_condition_for_two_lowest_levels (be al ks0 ks1 : ℝ) (hbe : 0 < be) (hal : 0 < al) (eks0 : ks0 = (be - al ^ 2) / (2 * al))
    (eks1 : ks1 = (be - (al + 1) ^ 2) / (2 * (al + 1))) :
    (2 * al + 2 * ks1 + 1) * (2 * al + 1) = 2 * al * (ks0 + ks1 + 2 * al + 1) := by
  subst eks1 eks0
  field_simp
  ring

/-- At κ = κₙ, the diagonal entry (α+n)(α+n+2κ) equals β. -/
theorem diagonal_entry_equals_beta_at_kappa_n (be al n ksn : ℝ) (hbe : 0 < be) (hal : 0 < al) (hne : 2 * (n + al) ≠ 0)
    (eksn : ksn = (be - (n + al) ^ 2) / (2 * (n + al))) :
    (al + n) * (al + n + 2 * ksn) = be := by
  subst eksn
  grind

/-- With β = A′+α(α−1), the decay constant κₙ takes the form (A′−α−n(n+2α))/(2(n+α)). -/
theorem decay_constant_in_manning_rosen_strength (Ap al n : ℝ) (hAp : 0 < Ap) (hal : 0 < al) (hne : 2 * (n + al) ≠ 0) :
    (Ap + al * (al - 1) - (n + al) ^ 2) / (2 * (n + al)) = (Ap - al - n * (n + 2 * al)) / (2 * (n + al)) := by
  ring

/-- In the Eckart parameters A = αa and B = βa², the decay rate κₙ/b = 2aκₙ equals B/(A+na) − (A+na). -/
theorem decay_constant_in_eckart_parameters (a be al n ksn : ℝ) (ha : 0 < a) (hbe : 0 < be) (hal : 0 < al) (hne : 2 * (n + al) ≠ 0)
    (hne1 : al * a + n * a ≠ 0) (eksn : ksn = (be - (n + al) ^ 2) / (2 * (n + al))) :
    2 * a * ksn = be * a ^ 2 / (al * a + n * a) - (al * a + n * a) := by
  subst eksn
  field_simp
  ring

/-- The Eckart energy Eₙ = −4a²κₙ² − 2βa² equals −(A+na)² − B²/(A+na)², where A = αa and B = βa². -/
theorem energy_in_eckart_parameters (a be al n ksn : ℝ) (ha : 0 < a) (hbe : 0 < be) (hal : 0 < al) (hne : 2 * (n + al) ≠ 0)
    (hne1 : (al * a + n * a) ^ 2 ≠ 0) (eksn : ksn = (be - (n + al) ^ 2) / (2 * (n + al))) :
    (-4) * a ^ 2 * ksn ^ 2 - 2 * be * a ^ 2 = (-(al * a + n * a) ^ 2) - (be * a ^ 2) ^ 2 / (al * a + n * a) ^ 2 := by
  subst eksn
  grind

/-- For α = 1, the Hulthén case, the Manning–Rosen expression for κₙ reduces to (A′−(n+1)²)/(2(n+1)). -/
theorem decay_constant_in_hulthen_case (Ap n : ℝ) (hAp : 0 < Ap) (hne : 2 * (n + 1) ≠ 0) :
    (Ap - 1 - n * (n + 2 * 1)) / (2 * (n + 1)) = (Ap - (n + 1) ^ 2) / (2 * (n + 1)) := by
  ring

/-- Raising α to α+1 at fixed β lowers the Manning–Rosen strength A′ = β−α(α−1) by 2α. -/
theorem raising_alpha_by_one_lowers_strength_by_two_alpha (be al : ℝ) (hbe : 0 < be) (hal : 0 < al) :
    be - al * (al - 1) - (be - (al + 1) * al) = 2 * al := by
  ring

/-- In units of 1/b², the level expression −(β/ν−ν)²/4 changes by (2ν+1)(β²/(ν²(ν+1)²) − 1)/4 when ν goes to ν+1. -/
theorem spacing_of_neighbouring_levels (be nu : ℝ) (hbe : 0 < be) (hnu : 0 < nu) :
    (-(be / (nu + 1) - (nu + 1)) ^ 2) / 4 + (be / nu - nu) ^ 2 / 4 = (2 * nu + 1) * (be ^ 2 / (nu ^ 2 * (nu + 1) ^ 2) - 1) / 4 := by
  field_simp
  ring

end BoundSWaveLevelsOfThe
